import Mathlib

/-!
# Core polarisation of non-penetrating levels: the hydrogenic ⟨r⁻⁴⟩ and the quantum defect

A valence electron moves at distance r from a closed-shell core of net charge Q and static dipole polarisability α, without penetrating it. Hartree atomic units are used. The hydrogenic level has principal quantum number n and orbital quantum number l, both treated as real variables. For l ≥ 1, polarisation shifts it by −(α/2)⟨r⁻⁴⟩ to first order.

Two hydrogenic relations are taken as given:
⟨r⁻²⟩ = Q²/[n³(l+1/2)],
⟨r⁻⁴⟩ = 2Q²/[(2l−1)(2l+3)] · [3/(l(l+1)) − 1/n²] · ⟨r⁻²⟩ for l ≥ 1.

The symbol prod5 is the product (l−1/2)·l·(l+1/2)(l+1)(l+3/2). The quantum defect dd is defined by writing the level's energy as E = −Q²/[2(n−dd)²]. The symbol x stands for l+1/2.
-/

open Real

namespace CorePolarisationOfNonPenetratingLevels

/-- Inserting ⟨r⁻²⟩ = Q²/[n³(l+1/2)] into the given relation for ⟨r⁻⁴⟩ yields Q⁴[3n² − l(l+1)]/(2n⁵·prod5). -/
theorem inverse_fourth_power_average_closed_form (Q n l prod5 : ℝ) (hQ : 0 < Q) (hn : 0 < n) (hl : 0 < l)
    (hne : (2 * l - 1) * (2 * l + 3) ≠ 0) (hne1 : 2 * n ^ 5 * prod5 ≠ 0)
    (eprod5 : prod5 = (l - 1 / 2) * l * (l + 1 / 2) * (l + 1) * (l + 3 / 2)) :
    2 * Q ^ 2 / ((2 * l - 1) * (2 * l + 3)) * (3 / (l * (l + 1)) - 1 / n ^ 2) * Q ^ 2 / (n ^ 3 * (l + 1 / 2)) = Q ^ 4 * (3 * n ^ 2 - l * (l + 1)) / (2 * n ^ 5 * prod5) := by
  subst eprod5
  field_simp

/-- The derivative of the energy −Q²/[2(n−dd)²] with respect to the quantum defect dd, taken at dd = 0, is −Q²/n³. -/
theorem energy_derivative_at_zero_quantum_defect (Q n : ℝ) (hQ : 0 < Q) (hn : 0 < n) (hne : 2 * (n - 0) ^ 2 ≠ 0) :
    deriv (fun dd ↦ (-Q ^ 2) / (2 * (n - dd) ^ 2)) 0 = (-Q ^ 2) / n ^ 3 := by
  have hder : HasDerivAt (fun dd ↦ (-Q ^ 2) / (2 * (n - dd) ^ 2)) _ 0 :=
    (hasDerivAt_const _ (-Q ^ 2)).fun_div ((((hasDerivAt_id' _).const_sub n).fun_pow 2).const_mul 2) (by positivity)
  rw [hder.deriv]
  grind

/-- With l = x − 1/2, the product (l−1/2)·l·(l+1/2)(l+1)(l+3/2) in the denominator of ⟨r⁻⁴⟩ equals x(x² − 1/4)(x² − 1). -/
theorem five_factor_product_in_terms_of_l_plus_half (x : ℝ) (hx : 0 < x) :
    (x - 1 / 2 - 1 / 2) * (x - 1 / 2) * (x - 1 / 2 + 1 / 2) * (x - 1 / 2 + 1) * (x - 1 / 2 + 3 / 2) = x * (x ^ 2 - 1 / 4) * (x ^ 2 - 1) := by
  ring

end CorePolarisationOfNonPenetratingLevels
